import Mathlib

/-!
# Electrons following their nuclei in a dissociated diatomic molecule

A diatomic molecule separates into two non-interacting atoms, each electron cloud moving with its nucleus. The nuclei have masses ma and mb and are a distance Rr apart; the atoms have na and nb electrons. An electron's coordinates x, y, z are measured from the nuclear centre of mass, with the z axis pointing from the first nucleus to the second. A nucleus lies at z = fk·Rr; the theorems take fk > 0, which is the second nucleus, fk = ma/(ma + mb). The cloud is exemplified by the unnormalised 1s orbital ψ = exp(−√(x² + y² + (z − fk·Rr)²)), with lengths in units of its decay length. Each derivative of ψ holds the other variables fixed. The operator y ∂/∂z − z ∂/∂y is i times the orbital angular momentum Lₓ in units of ħ. The variable t is the mass added to a nucleus per electron.
-/

open Real

namespace ElectronsFollowingTheirNucleiInA

/-- For the 1s orbital centred at z = fk·Rr, the derivative with respect to the internuclear distance is −fk times the derivative with respect to the electron coordinate z: ∂ψ/∂Rr = −fk ∂ψ/∂z, for positive x, fk and Rr. -/
theorem orbital_separation_derivative_eq_scaled_z_derivative (x y z fk Rr : ℝ) (hx : 0 < x) (hfk : 0 < fk) (hRr : 0 < Rr) :
    deriv (fun Rr ↦ exp (-√(x ^ 2 + y ^ 2 + (z - fk * Rr) ^ 2))) Rr = (-fk) * deriv (fun z ↦ exp (-√(x ^ 2 + y ^ 2 + (z - fk * Rr) ^ 2))) z := by
  have hder1 : HasDerivAt (fun Rr ↦ exp (-√(x ^ 2 + y ^ 2 + (z - fk * Rr) ^ 2))) _ Rr :=
    ((((((hasDerivAt_id' _).const_mul fk).const_sub z).fun_pow 2).const_add (x ^ 2 + y ^ 2)).sqrt (by positivity)).fun_neg.exp
  have hder2 : HasDerivAt (fun z ↦ exp (-√(x ^ 2 + y ^ 2 + (z - fk * Rr) ^ 2))) _ z :=
    (((((hasDerivAt_id' _).sub_const (fk * Rr)).fun_pow 2).const_add (x ^ 2 + y ^ 2)).sqrt (by positivity)).fun_neg.exp
  rw [hder1.deriv, hder2.deriv]
  ring

/-- On the 1s orbital centred at z = fk·Rr, the generator of rotations about the x axis through the nuclear centre of mass acts as a multiple of the y derivative: y ∂ψ/∂z − z ∂ψ/∂y = −fk·Rr ∂ψ/∂y, for positive x, fk and Rr. -/
theorem orbital_rotation_about_centre_of_mass_eq_scaled_y_derivative (x y z fk Rr : ℝ) (hx : 0 < x) (hfk : 0 < fk) (hRr : 0 < Rr) :
    y * deriv (fun z ↦ exp (-√(x ^ 2 + y ^ 2 + (z - fk * Rr) ^ 2))) z - z * deriv (fun y ↦ exp (-√(x ^ 2 + y ^ 2 + (z - fk * Rr) ^ 2))) y = (-fk) * Rr * deriv (fun y ↦ exp (-√(x ^ 2 + y ^ 2 + (z - fk * Rr) ^ 2))) y := by
  have hder1 : HasDerivAt (fun z ↦ exp (-√(x ^ 2 + y ^ 2 + (z - fk * Rr) ^ 2))) _ z :=
    (((((hasDerivAt_id' _).sub_const (fk * Rr)).fun_pow 2).const_add (x ^ 2 + y ^ 2)).sqrt (by positivity)).fun_neg.exp
  have hder2 : HasDerivAt (fun y ↦ exp (-√(x ^ 2 + y ^ 2 + (z - fk * Rr) ^ 2))) _ y :=
    (((((hasDerivAt_id' _).fun_pow 2).const_add (x ^ 2)).add_const ((z - fk * Rr) ^ 2)).sqrt (by positivity)).fun_neg.exp
  rw [hder1.deriv, hder2.deriv]
  ring

/-- The reduced mass formed from ma + na·t and mb + nb·t has, at t = 0, the derivative na·(mb/(ma + mb))² + nb·(ma/(ma + mb))² with respect to t, for positive ma, mb, na and nb. -/
theorem reduced_mass_first_order_change_from_added_electron_masses (ma mb na nb : ℝ) (hma : 0 < ma) (hmb : 0 < mb) (hna : 0 < na) (hnb : 0 < nb)
    (hne : ma + mb + (na + nb) * 0 ≠ 0) :
    deriv (fun t ↦ (ma + na * t) * (mb + nb * t) / (ma + mb + (na + nb) * t)) 0 = na * (mb / (ma + mb)) ^ 2 + nb * (ma / (ma + mb)) ^ 2 := by
  have hder : HasDerivAt (fun t ↦ (ma + na * t) * (mb + nb * t) / (ma + mb + (na + nb) * t)) _ 0 :=
    ((((hasDerivAt_id' _).const_mul na).const_add ma).fun_mul (((hasDerivAt_id' _).const_mul nb).const_add mb)).fun_div (((hasDerivAt_id' _).const_mul (na + nb)).const_add (ma + mb)) (by positivity)
  rw [hder.deriv]
  field_simp
  ring

end ElectronsFollowingTheirNucleiInA
